import Mathlib

/-!
# Sensitivity of laser melt depth to heat in the solid and melt overheating

A laser pulse melts a crystal from its surface, in one dimension, at constant pressure and without ablation. An energy balance at the time of greatest melt depth gives this depth, as a thickness of original crystal:

d = (Fs − rh·cs·b·ell) / (rh·(cs·b + Ls + cl·Th)).

Fs is the fluence absorbed up to that time minus the heat lost through the surface per area. rh is the density of the initial crystal, b the melting temperature minus the initial temperature, cs the mean specific heat of the solid between these temperatures, cl the constant specific heat of the melt, and Ls the latent heat of melting per mass. Th is the mean excess of the melt temperature over the melting temperature. ell is the equivalent heated thickness of the remaining solid: its heat per area above the initial state, divided by rh·cs·b. All eight quantities are taken as positive.
-/

open Real

namespace SensitivityOfLaserMeltDepthTo

/-- The derivative of the melt depth d with respect to the equivalent heated thickness ell of the solid, with the other quantities held fixed, is −cs·b / (cs·b + Ls + cl·Th). -/
theorem deriv_melt_depth_wrt_heated_thickness (b rh cs cl Ls ell Th Fs : ℝ) (hb : 0 < b) (hrh : 0 < rh) (hcs : 0 < cs) (hcl : 0 < cl)
    (hLs : 0 < Ls) (hell : 0 < ell) (hTh : 0 < Th) (hFs : 0 < Fs) :
    deriv (fun ell ↦ (Fs - rh * cs * b * ell) / (rh * (cs * b + Ls + cl * Th))) ell = (-cs) * b / (cs * b + Ls + cl * Th) := by
  have hder : HasDerivAt (fun ell ↦ (Fs - rh * cs * b * ell) / (rh * (cs * b + Ls + cl * Th))) _ ell :=
    (((hasDerivAt_id' _).const_mul (rh * cs * b)).const_sub Fs).div_const (rh * (cs * b + Ls + cl * Th))
  rw [hder.deriv]
  field_simp

/-- The derivative of the melt depth d with respect to the mean overheating Th of the melt, with the other quantities held fixed, is −cl·(Fs − rh·cs·b·ell) / (rh·(cs·b + Ls + cl·Th)²). -/
theorem deriv_melt_depth_wrt_mean_overheating (b rh cs cl Ls ell Th Fs : ℝ) (hb : 0 < b) (hrh : 0 < rh) (hcs : 0 < cs) (hcl : 0 < cl)
    (hLs : 0 < Ls) (hell : 0 < ell) (hTh : 0 < Th) (hFs : 0 < Fs) :
    deriv (fun Th ↦ (Fs - rh * cs * b * ell) / (rh * (cs * b + Ls + cl * Th))) Th = (-cl) * (Fs - rh * cs * b * ell) / (rh * (cs * b + Ls + cl * Th) ^ 2) := by
  have hder : HasDerivAt (fun Th ↦ (Fs - rh * cs * b * ell) / (rh * (cs * b + Ls + cl * Th))) _ Th :=
    (hasDerivAt_const _ (Fs - rh * cs * b * ell)).fun_div ((((hasDerivAt_id' _).const_mul cl).const_add (cs * b + Ls)).const_mul rh) (by positivity)
  rw [hder.deriv]
  field_simp
  ring

end SensitivityOfLaserMeltDepthTo
